import Mathlib

/-!
# Maximum yield of the dialkyl in consecutive homolysis of a metal trialkyl

A group III metal trialkyl loses alkyl groups R by irreversible first-order homolysis, MR₃ → MR₂ → MR, with positive, time-independent rate constants p (first step) and q (second step). The gas parcel is closed and uniform, has no other reactions, and at time t = 0 holds all its metal as MR₃. The metal fractions in MR₃, MR₂ and MR are exp(−pt), bs and cs. For p ≠ q, the dialkyl yield bs peaks at time ts = ln(q/p)/(q−p); its peak value Y depends only on r = q/p. Sr is the sensitivity −d(ln Y)/d(ln r), and wr is the weight −∂(ln ts)/∂(ln q) at fixed p. Two auxiliary quantities are g1 = r−1−ln r and g2 = r ln r−r+1. The theorems take these quantities in closed form; log is the natural logarithm.
-/

open Real

namespace MaximumYieldOfTheDialkylIn

/-- For p ≠ q and t > 0, the dialkyl fraction bs = [p/(q − p)][exp(−pt) − exp(−qt)] has the time derivative p·exp(−pt) − q·bs, its rate of formation from the trialkyl minus its rate of dissociation. -/
theorem dialkyl_fraction_satisfies_rate_equation (t p q bs : ℝ) (ht : 0 < t) (hp : 0 < p) (hq : 0 < q) (hne : q - p ≠ 0)
    (ebs : bs = p / (q - p) * (exp ((-p) * t) - exp ((-q) * t))) :
    deriv (fun t ↦ p / (q - p) * (exp ((-p) * t) - exp ((-q) * t))) t = p * exp ((-p) * t) - q * bs := by
  subst ebs
  have hder : HasDerivAt (fun t ↦ p / (q - p) * (exp ((-p) * t) - exp ((-q) * t))) _ t :=
    (((hasDerivAt_id' _).const_mul (-p)).exp.fun_sub ((hasDerivAt_id' _).const_mul (-q)).exp).const_mul (p / (q - p))
  rw [hder.deriv]
  field_simp
  ring

/-- For p ≠ q, the expression for the dialkyl fraction vanishes at t = 0. -/
theorem dialkyl_fraction_initially_zero (p q : ℝ) (hp : 0 < p) (hq : 0 < q) (hne : q - p ≠ 0) :
    p / (q - p) * (exp ((-p) * 0) - exp ((-q) * 0)) = 0 := by
  ring

/-- For p ≠ q and t > 0, the monoalkyl fraction 1 − [q·exp(−pt) − p·exp(−qt)]/(q − p) has the time derivative q·bs, the rate at which the dialkyl dissociates. -/
theorem monoalkyl_fraction_satisfies_rate_equation (t p q bs : ℝ) (ht : 0 < t) (hp : 0 < p) (hq : 0 < q) (hne : q - p ≠ 0)
    (ebs : bs = p / (q - p) * (exp ((-p) * t) - exp ((-q) * t))) :
    deriv (fun t ↦ 1 - (q * exp ((-p) * t) - p * exp ((-q) * t)) / (q - p)) t = q * bs := by
  subst ebs
  have hder : HasDerivAt (fun t ↦ 1 - (q * exp ((-p) * t) - p * exp ((-q) * t)) / (q - p)) _ t :=
    (((((hasDerivAt_id' _).const_mul (-p)).exp.const_mul q).fun_sub (((hasDerivAt_id' _).const_mul (-q)).exp.const_mul p)).div_const (q - p)).const_sub 1
  rw [hder.deriv]
  ring

/-- For p ≠ q and t > 0, the trialkyl, dialkyl and monoalkyl fractions add up to 1. -/
theorem metal_fractions_sum_to_one (t p q bs cs : ℝ) (ht : 0 < t) (hp : 0 < p) (hq : 0 < q) (hne : q - p ≠ 0)
    (ebs : bs = p / (q - p) * (exp ((-p) * t) - exp ((-q) * t)))
    (ecs : cs = 1 - (q * exp ((-p) * t) - p * exp ((-q) * t)) / (q - p)) :
    exp ((-p) * t) + bs + cs = 1 := by
  subst ecs ebs
  field_simp
  ring

/-- For p ≠ q and t > 0, the time derivative of the dialkyl fraction is [p/(q − p)][q·exp(−qt) − p·exp(−pt)]. -/
theorem dialkyl_fraction_time_derivative (t p q : ℝ) (ht : 0 < t) (hp : 0 < p) (hq : 0 < q) (hne : q - p ≠ 0) :
    deriv (fun t ↦ p / (q - p) * (exp ((-p) * t) - exp ((-q) * t))) t = p / (q - p) * (q * exp ((-q) * t) - p * exp ((-p) * t)) := by
  have hder : HasDerivAt (fun t ↦ p / (q - p) * (exp ((-p) * t) - exp ((-q) * t))) _ t :=
    (((hasDerivAt_id' _).const_mul (-p)).exp.fun_sub ((hasDerivAt_id' _).const_mul (-q)).exp).const_mul (p / (q - p))
  rw [hder.deriv]
  ring

/-- When both steps have the rate constant p, the dialkyl fraction pt·exp(−pt) has the time derivative p(1 − pt)·exp(−pt) for t > 0. -/
theorem dialkyl_fraction_time_derivative_equal_rate_constants (t p : ℝ) (ht : 0 < t) (hp : 0 < p) :
    deriv (fun t ↦ p * t * exp ((-p) * t)) t = p * (1 - p * t) * exp ((-p) * t) := by
  have hder : HasDerivAt (fun t ↦ p * t * exp ((-p) * t)) _ t :=
    ((hasDerivAt_id' _).const_mul p).fun_mul ((hasDerivAt_id' _).const_mul (-p)).exp
  rw [hder.deriv]
  ring

/-- For any positive ratio r of the rate constants, g1 + g2 equals (r − 1) ln r. -/
theorem g1_add_g2_eq_r_sub_one_mul_log (r g1 g2 : ℝ) (hr : 0 < r) (eg1 : g1 = r - 1 - log r) (eg2 : g2 = r * log r - r + 1) :
    g1 + g2 = (r - 1) * log r := by
  subst eg2 eg1
  ring

/-- For any positive ratio r of the rate constants, r·g1 + g2 equals (r − 1)². -/
theorem r_mul_g1_add_g2_eq_r_sub_one_sq (r g1 g2 : ℝ) (hr : 0 < r) (eg1 : g1 = r - 1 - log r) (eg2 : g2 = r * log r - r + 1) :
    r * g1 + g2 = (r - 1) ^ 2 := by
  subst eg2 eg1
  ring

/-- The sensitivity of the peak yield, given as Sr = r(r − 1 − ln r)/(r − 1)², equals r·g1/(r·g1 + g2) for positive r where the denominators are nonzero. -/
theorem peak_yield_sensitivity_in_terms_of_g1_g2 (r Sr g1 g2 : ℝ) (hr : 0 < r) (hne : (r - 1) ^ 2 ≠ 0) (hne1 : r * g1 + g2 ≠ 0)
    (eSr : Sr = r * (r - 1 - log r) / (r - 1) ^ 2) (eg1 : g1 = r - 1 - log r)
    (eg2 : g2 = r * log r - r + 1) :
    Sr = r * g1 / (r * g1 + g2) := by
  subst eg2 eg1 eSr
  ring

/-- For p ≠ q, the fractional decrease of the peak time per fractional increase of q at fixed p, −(q/ts)·∂ts/∂q, equals r/(r − 1) − 1/ln r with r = q/p. -/
theorem peak_time_sensitivity_to_second_rate_constant (p q ts : ℝ) (hp : 0 < p) (hq : 0 < q) (hne : q - p ≠ 0) (hne1 : ts ≠ 0)
    (hne2 : q / p - 1 ≠ 0) (hne3 : log (q / p) ≠ 0) (ets : ts = log (q / p) / (q - p)) :
    (-q) * deriv (fun q ↦ log (q / p) / (q - p)) q / ts = q / p / (q / p - 1) - 1 / log (q / p) := by
  subst ets
  have hder : HasDerivAt (fun q ↦ log (q / p) / (q - p)) _ q :=
    (((hasDerivAt_id' _).div_const p).log (by positivity)).fun_div ((hasDerivAt_id' _).sub_const p) hne
  rw [hder.deriv]
  field_simp
  ring

/-- For p ≠ q, the fractional decrease of the peak time per fractional increase of p at fixed q, −(p/ts)·∂ts/∂p, equals 1 − [r/(r − 1) − 1/ln r] with r = q/p. -/
theorem peak_time_sensitivity_to_first_rate_constant (p q ts : ℝ) (hp : 0 < p) (hq : 0 < q) (hne : q - p ≠ 0) (hne1 : ts ≠ 0)
    (hne2 : q / p - 1 ≠ 0) (hne3 : log (q / p) ≠ 0) (ets : ts = log (q / p) / (q - p)) :
    (-p) * deriv (fun p ↦ log (q / p) / (q - p)) p / ts = 1 - (q / p / (q / p - 1) - 1 / log (q / p)) := by
  subst ets
  have hder : HasDerivAt (fun p ↦ log (q / p) / (q - p)) _ p :=
    (((hasDerivAt_const _ q).fun_div (hasDerivAt_id' _) (by positivity)).log (by positivity)).fun_div ((hasDerivAt_id' _).const_sub q) hne
  rw [hder.deriv]
  field_simp
  ring

/-- The weight wr = r/(r − 1) − 1/ln r equals g2/(g1 + g2) for positive r where the denominators are nonzero. -/
theorem peak_time_weight_in_terms_of_g1_g2 (r g1 g2 wr : ℝ) (hr : 0 < r) (hne : r - 1 ≠ 0) (hne1 : log r ≠ 0) (hne2 : g1 + g2 ≠ 0)
    (eg1 : g1 = r - 1 - log r) (eg2 : g2 = r * log r - r + 1)
    (ewr : wr = r / (r - 1) - 1 / log r) :
    wr = g2 / (g1 + g2) := by
  subst ewr eg2 eg1
  grind

end MaximumYieldOfTheDialkylIn
